import Mathlib

/-!
# Grain-boundary segregation and the composition at zero boundary energy

A polycrystalline metal A contains a dissolved species B that collects at the grain boundaries. Temperature T and pressure are fixed, A and B mix at random on the interior sites and on the equivalent boundary sites, and no second phase forms.

x is the mole fraction of B on interior sites, and thM is that on boundary sites according to the McLean isotherm, thM = Ks·x/Ds with Ds = 1 + (Ks − 1)·x. Here Ks = exp(Q/(RT)), where Q > 0 is the enthalpy released per mole when B from the interior changes places with A in the boundary.

The boundary energy is γ = γ₀ − Γ₀RT·ln Ds, with γ₀ its value for pure A and Γ₀ the moles of boundary sites per area. s = γ₀/(Γ₀RT), and xs = (exp(s) − 1)/(Ks − 1) is the interior mole fraction of B at which γ = 0.
-/

open Real

namespace GrainBoundarySegregationAndTheComposition

/-- The derivative of ln(1 + (Ks − 1)·x) with respect to the interior mole fraction x equals the difference between the boundary and interior mole fractions of B, thM − x, divided by x·(1 − x). -/
theorem deriv_log_eq_segregation_difference_div (x Ks Ds thM : ℝ) (hx : 0 < x) (hKs : 0 < Ks) (hne : Ds ≠ 0) (hne1 : x * (1 - x) ≠ 0)
    (eDs : Ds = 1 + (Ks - 1) * x) (ethM : thM = Ks * x / Ds) :
    deriv (fun x ↦ log (1 + (Ks - 1) * x)) x = (thM - x) / (x * (1 - x)) := by
  subst ethM eDs
  have hder : HasDerivAt (fun x ↦ log (1 + (Ks - 1) * x)) _ x :=
    (((hasDerivAt_id' _).const_mul (Ks - 1)).const_add 1).log (by positivity)
  rw [hder.deriv]
  grind

/-- At the interior mole fraction xs, the McLean mole fraction of B on boundary sites minus xs equals (1 − xs)·(1 − exp(−s)). -/
theorem segregation_difference_at_zero_boundary_energy (Ks s xs : ℝ) (hKs : 0 < Ks) (hs : 0 < s) (hne : Ks - 1 ≠ 0)
    (hne1 : 1 + (Ks - 1) * xs ≠ 0) (exs : xs = (exp s - 1) / (Ks - 1)) :
    Ks * xs / (1 + (Ks - 1) * xs) - xs = (1 - xs) * (1 - exp (-s)) := by
  subst exs
  simp only [Real.exp_add, Real.exp_sub, Real.exp_neg]
  field_simp
  ring

end GrainBoundarySegregationAndTheComposition
